import Mathlib

/-!
# Chords and mixtures on Gibbs energy curves

Phases α and β of a binary system A–B have model Gibbs energies per mole of A plus B, at fixed temperature and pressure: a1 + a2·x³ for α and b1·x + b2·x² for β, where x is the mole fraction of B and the coefficients are positive. A chord joins the point on the α curve at xa, of height Ga, to the point on the β curve at xb, of height Gb, with xa ≠ xb. It is read at the composition xl of a third phase, where the lever weights are fb = (xl − xa)/(xb − xa) for β and fa = 1 − fb for α. In the mixture of α with pure B, y ≠ 1 is the mole fraction of B in α, Gy the Gibbs energy of α there, z the overall mole fraction of B, and m0 the molar Gibbs energy of pure B.
-/

open Real

namespace ChordsAndMixturesOnGibbsEnergy

/-- With xl and xb fixed, the derivative of the chord's height at xl with respect to xa is the lever weight of α times the difference between the slope of the α curve at xa and the slope of the chord. -/
theorem deriv_chord_height_wrt_alpha_composition (xa xl xb a1 a2 b1 b2 Ga Gb fb fa : ℝ) (hxa : 0 < xa) (hxl : 0 < xl) (hxb : 0 < xb)
    (ha1 : 0 < a1) (ha2 : 0 < a2) (hb1 : 0 < b1) (hb2 : 0 < b2) (hne : xb - xa ≠ 0)
    (eGa : Ga = a1 + a2 * xa ^ 3) (eGb : Gb = b1 * xb + b2 * xb ^ 2)
    (efb : fb = (xl - xa) / (xb - xa)) (efa : fa = 1 - fb) :
    deriv (fun xa ↦ (1 - (xl - xa) / (xb - xa)) * (a1 + a2 * xa ^ 3) + (xl - xa) / (xb - xa) * (b1 * xb + b2 * xb ^ 2)) xa = fa * (deriv (fun xa ↦ a1 + a2 * xa ^ 3) xa - (Gb - Ga) / (xb - xa)) := by
  subst efa efb eGb eGa
  have hder1 : HasDerivAt (fun xa ↦ (1 - (xl - xa) / (xb - xa)) * (a1 + a2 * xa ^ 3) + (xl - xa) / (xb - xa) * (b1 * xb + b2 * xb ^ 2)) _ xa :=
    (((((hasDerivAt_id' _).const_sub xl).fun_div ((hasDerivAt_id' _).const_sub xb) hne).const_sub 1).fun_mul ((((hasDerivAt_id' _).fun_pow 3).const_mul a2).const_add a1)).fun_add ((((hasDerivAt_id' _).const_sub xl).fun_div ((hasDerivAt_id' _).const_sub xb) hne).mul_const (b1 * xb + b2 * xb ^ 2))
  have hder2 : HasDerivAt (fun xa ↦ a1 + a2 * xa ^ 3) _ xa :=
    (((hasDerivAt_id' _).fun_pow 3).const_mul a2).const_add a1
  rw [hder1.deriv, hder2.deriv]
  field_simp
  ring

/-- With xl and xa fixed, the derivative of the chord's height at xl with respect to xb is the lever weight of β times the difference between the slope of the β curve at xb and the slope of the chord. -/
theorem deriv_chord_height_wrt_beta_composition (xa xl xb a1 a2 b1 b2 Ga Gb fb : ℝ) (hxa : 0 < xa) (hxl : 0 < xl) (hxb : 0 < xb)
    (ha1 : 0 < a1) (ha2 : 0 < a2) (hb1 : 0 < b1) (hb2 : 0 < b2) (hne : xb - xa ≠ 0)
    (eGa : Ga = a1 + a2 * xa ^ 3) (eGb : Gb = b1 * xb + b2 * xb ^ 2)
    (efb : fb = (xl - xa) / (xb - xa)) :
    deriv (fun xb ↦ (1 - (xl - xa) / (xb - xa)) * (a1 + a2 * xa ^ 3) + (xl - xa) / (xb - xa) * (b1 * xb + b2 * xb ^ 2)) xb = fb * (deriv (fun xb ↦ b1 * xb + b2 * xb ^ 2) xb - (Gb - Ga) / (xb - xa)) := by
  subst efb eGb eGa
  have hder1 : HasDerivAt (fun xb ↦ (1 - (xl - xa) / (xb - xa)) * (a1 + a2 * xa ^ 3) + (xl - xa) / (xb - xa) * (b1 * xb + b2 * xb ^ 2)) _ xb :=
    ((((hasDerivAt_const _ (xl - xa)).fun_div ((hasDerivAt_id' _).sub_const xa) hne).const_sub 1).mul_const (a1 + a2 * xa ^ 3)).fun_add (((hasDerivAt_const _ (xl - xa)).fun_div ((hasDerivAt_id' _).sub_const xa) hne).fun_mul (((hasDerivAt_id' _).const_mul b1).fun_add (((hasDerivAt_id' _).fun_pow 2).const_mul b2)))
  have hder2 : HasDerivAt (fun xb ↦ b1 * xb + b2 * xb ^ 2) _ xb :=
    ((hasDerivAt_id' _).const_mul b1).fun_add (((hasDerivAt_id' _).fun_pow 2).const_mul b2)
  rw [hder1.deriv, hder2.deriv]
  field_simp
  ring

/-- At fixed overall composition z, the derivative with respect to y of the molar Gibbs energy of a mixture of α and pure B is (1 − z)/(1 − y)² times the height at which the tangent to the α curve at y reaches x = 1, measured from m0. -/
theorem deriv_mixture_gibbs_energy_wrt_alpha_composition (a1 a2 y z m0 Gy : ℝ) (ha1 : 0 < a1) (ha2 : 0 < a2) (hy : 0 < y) (hz : 0 < z)
    (hm0 : 0 < m0) (hne : 1 - y ≠ 0) (hne1 : (1 - y) ^ 2 ≠ 0) (eGy : Gy = a1 + a2 * y ^ 3) :
    deriv (fun y ↦ ((1 - z) * (a1 + a2 * y ^ 3) + (z - y) * m0) / (1 - y)) y = (1 - z) / (1 - y) ^ 2 * (Gy + (1 - y) * deriv (fun y ↦ a1 + a2 * y ^ 3) y - m0) := by
  subst eGy
  have hder1 : HasDerivAt (fun y ↦ ((1 - z) * (a1 + a2 * y ^ 3) + (z - y) * m0) / (1 - y)) _ y :=
    ((((((hasDerivAt_id' _).fun_pow 3).const_mul a2).const_add a1).const_mul (1 - z)).fun_add (((hasDerivAt_id' _).const_sub z).mul_const m0)).fun_div ((hasDerivAt_id' _).const_sub 1) hne
  have hder2 : HasDerivAt (fun y ↦ a1 + a2 * y ^ 3) _ y :=
    (((hasDerivAt_id' _).fun_pow 3).const_mul a2).const_add a1
  rw [hder1.deriv, hder2.deriv]
  ring

end ChordsAndMixturesOnGibbsEnergy
